import Mathlib

/-!
# Local-field factor and static screening in the uniform electron gas

A uniform, spin-unpolarised electron gas at zero temperature responds linearly to a static perturbation of wave number q, in Hartree atomic units. Here k is the Fermi wave number, z = q/(2k), L = 1/(πk) is the coupling, and t is an electron's wave number divided by k. The non-interacting response is −(k/π²)x, where x is the static Lindhard function, x = (1/(2z)) ∫₀¹ t ln|(z+t)/(z−t)| dt. Lean's log is the logarithm of the absolute value.

The local-field factor g is defined by writing the exchange-correlation kernel as −(4π/q²)g. The test-charge dielectric function is taken as ε = 1 + Lx/(z² − Lgx), and 1 − 1/ε is the Fourier component of the electron density induced per unit positive point charge. The Hubbard model replaces the interaction in the exchange terms by 4π/(q² + k²), which gives g = q²/(2(q² + k²)).
-/

open Real

namespace LocalFieldFactorAndStaticScreening

/-- For positive z and t with t ≠ z, the derivative of ½(t² − z²) ln|(z+t)/(z−t)| + zt with respect to t is t ln|(z+t)/(z−t)|, the integrand of the static Lindhard function. -/
theorem lindhard_integrand_antiderivative (z t : ℝ) (hz : 0 < z) (ht : 0 < t) (hne : z - t ≠ 0) :
    deriv (fun t ↦ (t ^ 2 - z ^ 2) / 2 * log ((z + t) / (z - t)) + z * t) t = t * log ((z + t) / (z - t)) := by
  have hder : HasDerivAt (fun t ↦ (t ^ 2 - z ^ 2) / 2 * log ((z + t) / (z - t)) + z * t) _ t :=
    (((((hasDerivAt_id' _).fun_pow 2).sub_const (z ^ 2)).div_const 2).fun_mul ((((hasDerivAt_id' _).const_add z).fun_div ((hasDerivAt_id' _).const_sub z) hne).log (by positivity))).fun_add ((hasDerivAt_id' _).const_mul z)
  rw [hder.deriv]
  field_simp
  ring

/-- For positive k and q, minus the Coulomb interaction 4π/q² times the Hubbard local-field factor q²/(2(q² + k²)) equals the Hubbard kernel −2π/(q² + k²). -/
theorem hubbard_kernel_from_local_field_factor (k q : ℝ) (hk : 0 < k) (hq : 0 < q) :
    (-(4 * π / q ^ 2)) * q ^ 2 / (2 * (q ^ 2 + k ^ 2)) = (-2) * π / (q ^ 2 + k ^ 2) := by
  field_simp
  ring

/-- With ε = 1 + Lx/(z² − Lgx), the induced density per unit charge, 1 − 1/ε, equals Lx/(z² + L(1 − g)x), for positive x, g, z and L such that ε and both denominators are nonzero. -/
theorem induced_density_from_dielectric_function (x g z L : ℝ) (hx : 0 < x) (hg : 0 < g) (hz : 0 < z) (hL : 0 < L)
    (hne : 1 + L * x / (z ^ 2 - L * g * x) ≠ 0) (hne1 : z ^ 2 - L * g * x ≠ 0)
    (hne2 : z ^ 2 + L * (1 - g) * x ≠ 0) :
    1 - 1 / (1 + L * x / (z ^ 2 - L * g * x)) = L * x / (z ^ 2 + L * (1 - g) * x) := by
  grind

end LocalFieldFactorAndStaticScreening
